import Mathlib

/-!
# Wurtzite to rock-salt crossover of ScAlN, free and strained to GaN

Wurtzite and rock-salt ScₓAl₁₋ₓN are compared as random alloys at equal Sc fraction x. Each phase's energy per formula unit is linear in x plus a mixing parameter times x(1−x). Rock salt lies Ha above wurtzite for AlN and Ja below it for ScN; wa is the rock-salt mixing parameter minus the wurtzite one. All three are taken positive. The energy difference, rock salt minus wurtzite, is dlt = (1−x)Ha − x·Ja + wa·x(1−x), with discriminant Da. The energies cross at xa = (wa−Ha−Ja+√Da)/(2wa).

A wurtzite film coherent with GaN carries the elastic energy Ka(x−xm)² per formula unit, assuming linear elasticity, constant stiffnesses and volume, and misfit linear in x. Here Ka > 0, and xm is the lattice-matched Sc fraction. Rock salt stays relaxed. Hb, Jb and wb replace Ha, Ja and wa for the strained film.
-/

open Real

namespace WurtziteToRockSaltCrossoverOf

/-- The discriminant Da = (Ha + Ja − wa)² + 4·wa·Ha of the free-alloy energy difference equals (wa + Ha − Ja)² + 4·Ha·Ja. -/
theorem discriminant_eq_square_add_four_mul_end_gaps (Ha Ja wa Da : ℝ) (hHa : 0 < Ha) (hJa : 0 < Ja) (hwa : 0 < wa)
    (eDa : Da = (Ha + Ja - wa) ^ 2 + 4 * wa * Ha) :
    Da = (wa + Ha - Ja) ^ 2 + 4 * Ha * Ja := by
  subst eDa
  ring

/-- For wa > 0, the derivative of the free-alloy energy difference with respect to the Sc fraction x equals −√Da at the crossing composition xa. -/
theorem energy_difference_slope_at_crossing_eq_neg_sqrt_discriminant (Ha Ja wa Da xa : ℝ) (hHa : 0 < Ha) (hJa : 0 < Ja) (hwa : 0 < wa)
    (eDa : Da = (Ha + Ja - wa) ^ 2 + 4 * wa * Ha)
    (exa : xa = (wa - Ha - Ja + √Da) / (2 * wa)) :
    deriv (fun x ↦ (1 - x) * Ha - x * Ja + wa * x * (1 - x)) xa = -√Da := by
  subst exa eDa
  have hder : HasDerivAt (fun x ↦ (1 - x) * Ha - x * Ja + wa * x * (1 - x)) _ ((wa - Ha - Ja + √((Ha + Ja - wa) ^ 2 + 4 * wa * Ha)) / (2 * wa)) :=
    ((((hasDerivAt_id' _).const_sub 1).mul_const Ha).fun_sub ((hasDerivAt_id' _).mul_const Ja)).fun_add (((hasDerivAt_id' _).const_mul wa).fun_mul ((hasDerivAt_id' _).const_sub 1))
  rw [hder.deriv]
  field_simp
  ring

/-- For wa > 0 and at fixed Ha and Ja, the derivative of the crossing composition xa with respect to the mixing-parameter difference wa is xa(1 − xa)/√Da. -/
theorem crossing_derivative_wrt_mixing_difference (Ha Ja wa Da xa : ℝ) (hHa : 0 < Ha) (hJa : 0 < Ja) (hwa : 0 < wa) (hne : √Da ≠ 0)
    (eDa : Da = (Ha + Ja - wa) ^ 2 + 4 * wa * Ha)
    (exa : xa = (wa - Ha - Ja + √Da) / (2 * wa)) :
    deriv (fun wa ↦ (wa - Ha - Ja + √((Ha + Ja - wa) ^ 2 + 4 * wa * Ha)) / (2 * wa)) wa = xa * (1 - xa) / √Da := by
  subst exa eDa
  have hder : HasDerivAt (fun wa ↦ (wa - Ha - Ja + √((Ha + Ja - wa) ^ 2 + 4 * wa * Ha)) / (2 * wa)) _ wa :=
    ((((hasDerivAt_id' _).sub_const Ha).sub_const Ja).fun_add (((((hasDerivAt_id' _).const_sub (Ha + Ja)).fun_pow 2).fun_add (((hasDerivAt_id' _).const_mul 4).mul_const Ha)).sqrt (by positivity))).fun_div ((hasDerivAt_id' _).const_mul 2) (by positivity)
  rw [hder.deriv]
  grind

/-- Subtracting the film's elastic energy Ka(x − xm)² from the free-alloy energy difference gives (1 − x)Hb − x·Jb + wb·x(1 − x). This is the free-alloy form with Hb = Ha − Ka·xm², Jb = Ja + Ka(1 − xm)² and wb = wa + Ka. -/
theorem strained_energy_difference_has_free_alloy_form (Ha Ja wa Ka x xm Hb Jb dlt wb : ℝ) (hHa : 0 < Ha) (hJa : 0 < Ja) (hwa : 0 < wa)
    (hKa : 0 < Ka) (hx : 0 < x) (hxm : 0 < xm) (eHb : Hb = Ha - Ka * xm ^ 2)
    (eJb : Jb = Ja + Ka * (1 - xm) ^ 2)
    (edlt : dlt = (1 - x) * Ha - x * Ja + wa * x * (1 - x)) (ewb : wb = wa + Ka) :
    dlt - Ka * (x - xm) ^ 2 = (1 - x) * Hb - x * Jb + wb * x * (1 - x) := by
  subst ewb edlt eJb eHb
  ring

end WurtziteToRockSaltCrossoverOf
